import Mathlib

/-!
# Hot electrons in a strong field: energy distribution and ionisation coefficient

Electrons in a uniform, steady, non-degenerate gas occupy an isotropic parabolic band. A field drives them, and collisions with phonons of a single energy randomise their direction. The angular distribution is cut after the first harmonic, and the phonon energy is taken as small.

y is the electron energy, Fs the force on an electron (charge times field), lam the energy-independent mean free path for emission and absorption together, w the phonon energy ħω and nq the phonon occupation. Tfull is the electron temperature as an energy, kTₑ, and ff the unnormalised isotropic distribution exp(−y/Tfull).

For ionisation, En is the field strength and cc = En²·Eₜₕ/(kTₑ), with Eₜₕ the threshold energy and kTₑ in its high-field form ∝ En², so cc is constant. Above threshold the ionisation mean free path is constant, and ionisation is treated to first order. The coefficient counts events per electron and unit drift length.
-/

open Real

namespace HotElectronsInAStrongField

/-- For the exponential distribution with electron temperature Tfull, the upward energy-space flux due to the field equals the downward flux due to phonons at energy y. Both fluxes are written without their common factor 4πp², where p is the electron momentum. -/
theorem exponential_distribution_balances_field_and_phonon_flux (y Fs lam w nq Tfull ff : ℝ) (hy : 0 < y) (hFs : 0 < Fs) (hlam : 0 < lam) (hw : 0 < w)
    (hnq : 0 < nq) (eTfull : Tfull = (2 * nq + 1) * (Fs ^ 2 * lam ^ 2 / (3 * w) + w / 2))
    (eff : ff = exp ((-y) / Tfull)) :
    (-Fs ^ 2) * lam / 3 * deriv (fun y ↦ exp ((-y) / ((2 * nq + 1) * (Fs ^ 2 * lam ^ 2 / (3 * w) + w / 2)))) y = w / (lam * (2 * nq + 1)) * (ff + (nq + 1 / 2) * w * deriv (fun y ↦ exp ((-y) / ((2 * nq + 1) * (Fs ^ 2 * lam ^ 2 / (3 * w) + w / 2)))) y) := by
  subst eff eTfull
  have hder : HasDerivAt (fun y ↦ exp ((-y) / ((2 * nq + 1) * (Fs ^ 2 * lam ^ 2 / (3 * w) + w / 2)))) _ y :=
    ((hasDerivAt_id' _).fun_neg.div_const ((2 * nq + 1) * (Fs ^ 2 * lam ^ 2 / (3 * w) + w / 2))).exp
  rw [hder.deriv]
  field_simp
  ring

/-- With x = cc/En², an ionisation coefficient proportional to En·(1 + x)·exp(−x) has the logarithmic slope 2x + (1 − x)/(1 + x) with respect to the field strength. -/
theorem log_slope_of_ionisation_coefficient (cc En : ℝ) (hcc : 0 < cc) (hEn : 0 < En) :
    En * deriv (fun En ↦ log (En * (1 + cc / En ^ 2) * exp ((-cc) / En ^ 2))) En = 2 * cc / En ^ 2 + (1 - cc / En ^ 2) / (1 + cc / En ^ 2) := by
  have hder : HasDerivAt (fun En ↦ log (En * (1 + cc / En ^ 2) * exp ((-cc) / En ^ 2))) _ En :=
    (((hasDerivAt_id' _).fun_mul (((hasDerivAt_const _ cc).fun_div ((hasDerivAt_id' _).fun_pow 2) (by positivity)).const_add 1)).fun_mul ((hasDerivAt_const _ (-cc)).fun_div ((hasDerivAt_id' _).fun_pow 2) (by positivity)).exp).log (by positivity)
  rw [hder.deriv]
  field_simp
  ring

end HotElectronsInAStrongField
